import Mathlib

/-!
# Threshold derivatives of the transport moments of a single hole mode

Independent holes conduct in linear response and keep their energy while they carry current. A single mode adds a constant A to the energy-resolved conductivity above a threshold energy and nothing below it. Energies are measured from the Fermi level and counted positive into the valence band. The symbol u is the threshold energy divided by kT. At the threshold, the thermal weight is w(u) = exp(−u)/(1 + exp(−u))².

Two moments of this weight, taken over all energies above the threshold, describe the mode. The zeroth moment, K₀(u) = exp(−u)/(1 + exp(−u)), is its conductivity divided by A. The first moment, K₁(u) = u·exp(−u)/(1 + exp(−u)) + ln(1 + exp(−u)), weights each energy, in units of kT, by w. The Seebeck coefficient of the mode is (k/q)·K₁/K₀, with q the elementary charge.
-/

open Real

namespace ThresholdDerivativesOfTheTransportMoments

/-- For a threshold above the Fermi level (u > 0), the derivative of the zeroth moment K₀ with respect to u is minus the thermal weight at the threshold. -/
theorem deriv_zeroth_moment_eq_neg_weight (u : ℝ) (hu : 0 < u) :
    deriv (fun u ↦ exp (-u) / (1 + exp (-u))) u = (-exp (-u)) / (1 + exp (-u)) ^ 2 := by
  have hder : HasDerivAt (fun u ↦ exp (-u) / (1 + exp (-u))) _ u :=
    (hasDerivAt_id' _).fun_neg.exp.fun_div ((hasDerivAt_id' _).fun_neg.exp.const_add 1) (by positivity)
  rw [hder.deriv]
  ring

/-- For a threshold above the Fermi level (u > 0), the derivative of the first moment K₁ with respect to u is −u times the thermal weight at the threshold. -/
theorem deriv_first_moment_eq_neg_threshold_mul_weight (u : ℝ) (hu : 0 < u) :
    deriv (fun u ↦ u * exp (-u) / (1 + exp (-u)) + log (1 + exp (-u))) u = (-u) * exp (-u) / (1 + exp (-u)) ^ 2 := by
  have hder : HasDerivAt (fun u ↦ u * exp (-u) / (1 + exp (-u)) + log (1 + exp (-u))) _ u :=
    (((hasDerivAt_id' _).fun_mul (hasDerivAt_id' _).fun_neg.exp).fun_div ((hasDerivAt_id' _).fun_neg.exp.const_add 1) (by positivity)).fun_add (((hasDerivAt_id' _).fun_neg.exp.const_add 1).log (by positivity))
  rw [hder.deriv]
  field_simp
  ring

end ThresholdDerivativesOfTheTransportMoments
